import Mathlib

/-!
# Dissolution of a ceria particle by diffusion and surface reaction in series

A spherical ceria particle, with initial radius Rs, current radius a and ns moles of formula units per volume, dissolves in stagnant, unbounded liquid. The reagent has constant diffusivity Ds and molar concentration cs far away; diffusion is quasi-steady. The surface consumes reagent at a flux equal to the rate constant ks times the surface concentration. One molecule removes one formula unit, so ns times the rate of decrease of the radius equals this flux.

At distance r from the centre the concentration is taken as cs − Bsol·a/r, where Bsol = cs·ks·a/(Ds + ks·a) is the concentration drop from far away to the surface. The variable ts is the time remaining until complete dissolution, and arem = √((Ds/ks)² + 2·Ds·cs·ts/ns) − Ds/ks is the model's radius at that moment. The model's total dissolution time is (ns/cs)·(Rs/ks + Rs²/(2·Ds)).
-/

open Real

namespace DissolutionOfACeriaParticleBy

/-- For the concentration profile cs − Bsol·a/r, Ds times the radial derivative at r = a equals the surface consumption ks·(cs − Bsol). -/
theorem diffusive_supply_equals_surface_consumption (a Ds ks cs Bsol : ℝ) (ha : 0 < a) (hDs : 0 < Ds) (hks : 0 < ks) (hcs : 0 < cs)
    (eBsol : Bsol = cs * ks * a / (Ds + ks * a)) :
    Ds * deriv (fun r ↦ cs - cs * ks * a / (Ds + ks * a) * a / r) a = ks * (cs - Bsol) := by
  subst eBsol
  have hder : HasDerivAt (fun r ↦ cs - cs * ks * a / (Ds + ks * a) * a / r) _ a :=
    ((hasDerivAt_const _ (cs * ks * a / (Ds + ks * a) * a)).fun_div (hasDerivAt_id' _) (by positivity)).const_sub cs
  rw [hder.deriv]
  field_simp
  ring

/-- The surface flux ks·(cs − Bsol) equals the far concentration cs divided by the sum of the reaction resistance 1/ks and the diffusion resistance a/Ds. -/
theorem surface_flux_eq_concentration_over_series_resistances (a Ds ks cs Bsol : ℝ) (ha : 0 < a) (hDs : 0 < Ds) (hks : 0 < ks) (hcs : 0 < cs)
    (eBsol : Bsol = cs * ks * a / (Ds + ks * a)) :
    ks * (cs - Bsol) = cs / (1 / ks + a / Ds) := by
  subst eBsol
  field_simp
  ring

/-- For positive remaining time ts, ns times the derivative of the radius arem with respect to ts equals the surface flux at that radius, cs/(1/ks + arem/Ds). -/
theorem closed_form_radius_satisfies_solid_balance (Ds ks cs ns ts arem : ℝ) (hDs : 0 < Ds) (hks : 0 < ks) (hcs : 0 < cs) (hns : 0 < ns)
    (hts : 0 < ts) (hne : 1 / ks + arem / Ds ≠ 0)
    (earem : arem = √((Ds / ks) ^ 2 + 2 * Ds * cs * ts / ns) - Ds / ks) :
    ns * deriv (fun ts ↦ √((Ds / ks) ^ 2 + 2 * Ds * cs * ts / ns) - Ds / ks) ts = cs / (1 / ks + arem / Ds) := by
  subst earem
  have hder : HasDerivAt (fun ts ↦ √((Ds / ks) ^ 2 + 2 * Ds * cs * ts / ns) - Ds / ks) _ ts :=
    (((((hasDerivAt_id' _).const_mul (2 * Ds * cs)).div_const ns).const_add ((Ds / ks) ^ 2)).sqrt (by positivity)).sub_const (Ds / ks)
  rw [hder.deriv]
  field_simp
  ring

/-- When the remaining time is the total dissolution time (ns/cs)·(Rs/ks + Rs²/(2·Ds)), the expression under the square root in the radius formula equals (Rs + Ds/ks)². -/
theorem radicand_at_total_dissolution_time (Ds ks cs ns Rs : ℝ) (hDs : 0 < Ds) (hks : 0 < ks) (hcs : 0 < cs) (hns : 0 < ns)
    (hRs : 0 < Rs) :
    (Ds / ks) ^ 2 + 2 * Ds * cs / ns * (ns / cs) * (Rs / ks + Rs ^ 2 / (2 * Ds)) = (Rs + Ds / ks) ^ 2 := by
  field_simp
  ring

end DissolutionOfACeriaParticleBy
